import Mathlib

/-!
# Gumbel distribution of the write time of a memory word under ideal termination

A constant current, turned on at t = 0, writes a word of N bits that switch independently and stay switched. By premise, each bit is still unswitched at time t ≥ 0 with probability 1 − exp(−c·exp(−2t/τ)), where τ > 0 is a time constant and c ≫ 1 is a pure number. Ideal termination cuts the current at the time T when the last bit switches.

In the theorems, x = 2t/τ − ln(Nc) is a shifted, dimensionless time. For t ≥ 0, the probability of T ≤ t is the Gumbel distribution function G(x) = exp(−exp(−x)), with density g(x) = exp(−x − exp(−x)) in x. The variable uu is u = Nc·exp(−2t/τ). The mean write time is τ/2 times the integral of (1 − exp(−u))/u over u from 0 to Nc. In Lean, log is the natural logarithm.
-/

open Real

namespace GumbelDistributionOfTheWriteTime

/-- The derivative of the Gumbel distribution function G(x) = exp(−exp(−x)) with respect to the dimensionless time x is the density g(x) = exp(−x − exp(−x)). -/
theorem deriv_gumbel_distribution_eq_density (x : ℝ) :
    deriv (fun x ↦ exp (-exp (-x))) x = exp ((-x) - exp (-x)) := by
  have hder : HasDerivAt (fun x ↦ exp (-exp (-x))) _ x :=
    (hasDerivAt_id' _).fun_neg.exp.fun_neg.exp
  rw [hder.deriv]
  simp only [Real.exp_add, Real.exp_sub, Real.exp_neg]
  field_simp

/-- The slope of the Gumbel density g with respect to x is (exp(−x) − 1)·g(x). -/
theorem deriv_gumbel_density (x : ℝ) :
    deriv (fun x ↦ exp ((-x) - exp (-x))) x = (exp (-x) - 1) * exp ((-x) - exp (-x)) := by
  have hder : HasDerivAt (fun x ↦ exp ((-x) - exp (-x))) _ x :=
    ((hasDerivAt_id' _).fun_neg.fun_sub (hasDerivAt_id' _).fun_neg.exp).exp
  rw [hder.deriv]
  ring

/-- For u > 0, the derivative of (1 − exp(−u))·ln u with respect to u is (1 − exp(−u))/u, the integrand in the mean write time, plus exp(−u)·ln u. -/
theorem deriv_one_sub_exp_neg_mul_log (uu : ℝ) (huu : 0 < uu) :
    deriv (fun uu ↦ (1 - exp (-uu)) * log uu) uu = (1 - exp (-uu)) / uu + exp (-uu) * log uu := by
  have hder : HasDerivAt (fun uu ↦ (1 - exp (-uu)) * log uu) _ uu :=
    ((hasDerivAt_id' _).fun_neg.exp.const_sub 1).fun_mul ((hasDerivAt_id' _).log (by positivity))
  rw [hder.deriv]
  ring

end GumbelDistributionOfTheWriteTime
